import Mathlib

/-!
# Misfit strain and dislocation energy of a SiGe film on a freely sliding silicon layer

A SiGe film (thickness hf) lies on a silicon layer (thickness hs) sliding freely on glass. The bilayer stays flat; both layers are linearly elastic with the same cubic constants C1 = C₁₁, C2 = C₁₂ and biaxial modulus Mb = C1 + C2 − 2·C2²/C1. Strains are small and equal-biaxial in the (001) plane; ep denotes an in-plane strain, es the silicon's mean in-plane strain, es − gm the film's. The lattice misfit is fm. Two perpendicular sets of misfit dislocations, each with rho lines per unit length, leave the elastic mismatch gm = fm − be·rho; be is the Burgers vector's component in the interface perpendicular to the line. Dislocations have constant energy Gm per unit length. With the effective thickness hz = hf·hs/(hf + hs), the energy per area, minimised over es, is U(rho) = Mb·hz·(fm − be·rho)² + 2·Gm·rho.
-/

open Real

namespace MisfitStrainAndDislocationEnergyOf

/-- With in-plane strain ep and normal strain −2·C2·ep/C1, the elastic energy per volume of a cubic layer equals the biaxial modulus C1 + C2 − 2·C2²/C1 times ep². -/
theorem biaxial_energy_density_eq_modulus_mul_strain_sq (C1 C2 ep : ℝ) (hC1 : 0 < C1) (hC2 : 0 < C2) :
    C1 * (2 * ep ^ 2 + ((-2) * C2 * ep / C1) ^ 2) / 2 + C2 * (ep ^ 2 + 2 * ep * ((-2) * C2 * ep / C1)) = (C1 + C2 - 2 * C2 ^ 2 / C1) * ep ^ 2 := by
  field_simp
  ring

/-- The sum of the squared mean strains of film and silicon, each weighted by its thickness, equals (hf + hs)·(es − gm·hf/(hf + hs))² plus gm² times the effective thickness hf·hs/(hf + hs). -/
theorem thickness_weighted_squared_strains_complete_square (hf hs gm es : ℝ) (hhf : 0 < hf) (hhs : 0 < hs) (hgm : 0 < gm) :
    hf * (es - gm) ^ 2 + hs * es ^ 2 = (hf + hs) * (es - gm * hf / (hf + hs)) ^ 2 + gm ^ 2 * hf * hs / (hf + hs) := by
  field_simp
  ring

/-- The energy per area with dislocation density rho exceeds the energy Mb·hz·fm² of the coherent, dislocation-free bilayer by the signed amount 2·rho·(Gm − Mb·fm·be·hz) + Mb·hz·be²·rho². -/
theorem dislocation_array_energy_minus_coherent_energy (Mb fm be Gm rho hz : ℝ) (hMb : 0 < Mb) (hfm : 0 < fm) (hbe : 0 < be) (hGm : 0 < Gm)
    (hrho : 0 < rho) (hhz : 0 < hz) :
    Mb * hz * (fm - be * rho) ^ 2 + 2 * Gm * rho - Mb * hz * fm ^ 2 = 2 * rho * (Gm - Mb * fm * be * hz) + Mb * hz * be ^ 2 * rho ^ 2 := by
  ring

/-- The silicon thickness minus the effective thickness equals hs²/(hf + hs). -/
theorem silicon_thickness_minus_effective_thickness (hf hs : ℝ) (hhf : 0 < hf) (hhs : 0 < hs) :
    hs - hf * hs / (hf + hs) = hs ^ 2 / (hf + hs) := by
  field_simp
  ring

/-- Half the derivative of the energy per area U with respect to the dislocation density rho, taken at rho = 0, equals the line energy Gm minus Mb·fm·be·hz. -/
theorem half_energy_derivative_at_zero_dislocation_density (Mb fm be Gm hz : ℝ) (hMb : 0 < Mb) (hfm : 0 < fm) (hbe : 0 < be) (hGm : 0 < Gm)
    (hhz : 0 < hz) :
    deriv (fun rho ↦ Mb * hz * (fm - be * rho) ^ 2 + 2 * Gm * rho) 0 / 2 = Gm - Mb * fm * be * hz := by
  have hder : HasDerivAt (fun rho ↦ Mb * hz * (fm - be * rho) ^ 2 + 2 * Gm * rho) _ 0 :=
    (((((hasDerivAt_id' _).const_mul be).const_sub fm).fun_pow 2).const_mul (Mb * hz)).fun_add ((hasDerivAt_id' _).const_mul (2 * Gm))
  rw [hder.deriv]
  ring

end MisfitStrainAndDislocationEnergyOf
